import Mathlib

/-!
# Donor charge and channel density in a doped AlGaN/GaN barrier

A uniformly doped, fully depleted AlGaN barrier lies on GaN in equilibrium. The channel electrons are the only charge in the GaN, whose field vanishes at depth. The surface barrier is held fixed.

tt is the barrier thickness, ep its permittivity, q the elementary charge and Nd the donor density per volume. sg is the built-in polarisation of the barrier minus that of the GaN, along the inward direction. pb is the height of the surface conduction band edge above the Fermi level, as a voltage. dC is the band edge energy on the barrier side of the interface minus that on the GaN side.

nch and nlin are channel electron densities per area. The Fermi energy, counted from the GaN band edge at the interface, is b·nch² in the first theorem and e0 + b·n, with n the channel density, in the others.
-/

open Real

namespace DonorChargeAndChannelDensityIn

/-- For the Fermi energy b·nch², the reciprocal of the derivative of the donor density per area with respect to nch is one half divided by 1 + ep/(q²·tt) times the derivative of the Fermi energy with respect to nch. -/
theorem channel_share_of_donors_for_quadratic_fermi_energy (tt ep q sg pb dC nch b : ℝ) (htt : 0 < tt) (hep : 0 < ep) (hq : 0 < q) (hsg : 0 < sg)
    (hpb : 0 < pb) (hdC : 0 < dC) (hnch : 0 < nch) (hb : 0 < b)
    (hne : deriv (fun nch ↦ 2 / (q * tt) * (q * nch - sg + ep / tt * (pb - dC / q + b * nch ^ 2 / q)) * tt) nch ≠ 0)
    (hne1 : 1 + ep / (q ^ 2 * tt) * deriv (fun nch ↦ b * nch ^ 2) nch ≠ 0) :
    1 / deriv (fun nch ↦ 2 / (q * tt) * (q * nch - sg + ep / tt * (pb - dC / q + b * nch ^ 2 / q)) * tt) nch = 1 / 2 / (1 + ep / (q ^ 2 * tt) * deriv (fun nch ↦ b * nch ^ 2) nch) := by
  have hder1 : HasDerivAt (fun nch ↦ 2 / (q * tt) * (q * nch - sg + ep / tt * (pb - dC / q + b * nch ^ 2 / q)) * tt) _ nch :=
    (((((hasDerivAt_id' _).const_mul q).sub_const sg).fun_add ((((((hasDerivAt_id' _).fun_pow 2).const_mul b).div_const q).const_add (pb - dC / q)).const_mul (ep / tt))).const_mul (2 / (q * tt))).mul_const tt
  have hder2 : HasDerivAt (fun nch ↦ b * nch ^ 2) _ nch :=
    ((hasDerivAt_id' _).fun_pow 2).const_mul b
  rw [hder1.deriv, hder2.deriv]
  field_simp

/-- For a Fermi energy linear in the channel density, the closed formula for nlin solves the band-edge balance: inserting the Fermi energy e0 + b·nlin gives back nlin. -/
theorem closed_channel_density_satisfies_band_edge_balance (tt ep q Nd sg pb dC e0 b nlin : ℝ) (htt : 0 < tt) (hep : 0 < ep) (hq : 0 < q)
    (hNd : 0 < Nd) (hsg : 0 < sg) (hpb : 0 < pb) (hdC : 0 < dC) (he0 : 0 < e0) (hb : 0 < b)
    (enlin : nlin = (sg / q + Nd * tt / 2 - ep / (q * tt) * (pb - dC / q + e0 / q)) / (1 + ep * b / (q ^ 2 * tt))) :
    (sg + q * Nd * tt / 2 - ep / tt * (pb - dC / q + (e0 + b * nlin) / q)) / q = nlin := by
  subst enlin
  field_simp
  ring

/-- For a Fermi energy linear in the channel density, the derivative of the channel density with respect to Nd, divided by the barrier thickness, is tt/(2·(tt + ep·b/q²)). -/
theorem channel_share_of_donors_for_linear_fermi_energy (tt ep q Nd sg pb dC e0 b : ℝ) (htt : 0 < tt) (hep : 0 < ep) (hq : 0 < q) (hNd : 0 < Nd)
    (hsg : 0 < sg) (hpb : 0 < pb) (hdC : 0 < dC) (he0 : 0 < e0) (hb : 0 < b) :
    deriv (fun Nd ↦ (sg / q + Nd * tt / 2 - ep / (q * tt) * (pb - dC / q + e0 / q)) / (1 + ep * b / (q ^ 2 * tt))) Nd / tt = tt / (2 * (tt + ep * b / q ^ 2)) := by
  have hder : HasDerivAt (fun Nd ↦ (sg / q + Nd * tt / 2 - ep / (q * tt) * (pb - dC / q + e0 / q)) / (1 + ep * b / (q ^ 2 * tt))) _ Nd :=
    (((((hasDerivAt_id' _).mul_const tt).div_const 2).const_add (sg / q)).sub_const (ep / (q * tt) * (pb - dC / q + e0 / q))).div_const (1 + ep * b / (q ^ 2 * tt))
  rw [hder.deriv]
  field_simp

end DonorChargeAndChannelDensityIn
